import Mathlib

/-!
# Particle survival in an aerosol that coagulates while being diluted

Aerosol particles merge pairwise on collision while clean gas dilutes them uniformly by a ratio D, initially 1. With number concentration N and a constant, size-independent collision kernel k, there are k·N²/2 collisions per volume and time; nothing else creates or removes particles. Thus dN/dt = −(1/D)(dD/dt)·N − k·N²/2 at time t, starting from the inlet concentration n0. Nt is N for D = exp(lam·t); Nlin is N for D = 1 + a·t.

With exposure time th = ∫dt/D, the dilution-corrected count N·D is nth = n0/(1+q), where q = k·n0·th/2. The surviving fraction is S = 1/(1+q). Changing a condition multiplies q by f.

Inlet particles are spheres of diameter dd, with solid volume fraction ph = π·n0·dd³/6. Merging conserves volume, so the outlet diameter (of a sphere with the mean particle volume) has the cube dd³·(1+q).
-/

open Real

namespace ParticleSurvivalInAnAerosolThat

/-- For a constant dilution rate lam, the concentration Nt = n0·exp(−lam·t)/[1 + k·n0·(1 − exp(−lam·t))/(2·lam)] has the time derivative −lam·Nt − k·Nt²/2 at t > 0. -/
theorem exponential_dilution_concentration_satisfies_balance (t k n0 lam Nt : ℝ) (ht : 0 < t) (hk : 0 < k) (hn0 : 0 < n0) (hlam : 0 < lam)
    (hne : 1 + k * n0 * (1 - exp ((-lam) * t)) / (2 * lam) ≠ 0)
    (eNt : Nt = n0 * exp ((-lam) * t) / (1 + k * n0 * (1 - exp ((-lam) * t)) / (2 * lam))) :
    deriv (fun t ↦ n0 * exp ((-lam) * t) / (1 + k * n0 * (1 - exp ((-lam) * t)) / (2 * lam))) t = (-lam) * Nt - k * Nt ^ 2 / 2 := by
  subst eNt
  have hder : HasDerivAt (fun t ↦ n0 * exp ((-lam) * t) / (1 + k * n0 * (1 - exp ((-lam) * t)) / (2 * lam))) _ t :=
    (((hasDerivAt_id' _).const_mul (-lam)).exp.const_mul n0).fun_div ((((((hasDerivAt_id' _).const_mul (-lam)).exp.const_sub 1).const_mul (k * n0)).div_const (2 * lam)).const_add 1) hne
  rw [hder.deriv]
  field_simp

/-- At t = 0, the expression for the concentration under a constant dilution rate equals the inlet concentration n0. -/
theorem exponential_dilution_concentration_starts_at_inlet_value (k n0 lam : ℝ) (hk : 0 < k) (hn0 : 0 < n0) (hlam : 0 < lam)
    (hne : 1 + k * n0 * (1 - exp ((-lam) * 0)) / (2 * lam) ≠ 0) :
    n0 * exp ((-lam) * 0) / (1 + k * n0 * (1 - exp ((-lam) * 0)) / (2 * lam)) = n0 := by
  norm_num

/-- When q is multiplied by f, the ratio of the new to the old surviving fraction, (1 + q)/(1 + f·q), equals 1/[S + f·(1 − S)], where S is the old surviving fraction. -/
theorem survival_ratio_response_rule (q f : ℝ) (hq : 0 < q) (hf : 0 < f) (hne : 1 / (1 + q) + f * (1 - 1 / (1 + q)) ≠ 0) :
    (1 + q) / (1 + f * q) = 1 / (1 / (1 + q) + f * (1 - 1 / (1 + q))) := by
  grind

/-- The logarithmic slope of the surviving fraction, d ln S/d ln q, equals −(1 − S), the negative of the fraction already lost. -/
theorem survival_log_slope_eq_neg_lost_fraction (q : ℝ) (hq : 0 < q) :
    q * deriv (fun q ↦ log (1 / (1 + q))) q = -(1 - 1 / (1 + q)) := by
  have hder : HasDerivAt (fun q ↦ log (1 / (1 + q))) _ q :=
    ((hasDerivAt_const _ 1).fun_div ((hasDerivAt_id' _).const_add 1) (by positivity)).log (by positivity)
  rw [hder.deriv]
  field_simp
  ring

/-- At fixed kernel and exposure time, the logarithmic slope of the corrected count nth with respect to the inlet concentration n0 equals the surviving fraction S. -/
theorem corrected_count_log_slope_in_inlet_concentration_eq_survival (k n0 th nth : ℝ) (hk : 0 < k) (hn0 : 0 < n0) (hth : 0 < th)
    (enth : nth = n0 / (1 + k * n0 * th / 2)) :
    n0 * deriv (fun n0 ↦ n0 / (1 + k * n0 * th / 2)) n0 / nth = 1 / (1 + k * n0 * th / 2) := by
  subst enth
  have hder : HasDerivAt (fun n0 ↦ n0 / (1 + k * n0 * th / 2)) _ n0 :=
    (hasDerivAt_id' _).fun_div (((((hasDerivAt_id' _).const_mul k).mul_const th).div_const 2).const_add 1) (by positivity)
  rw [hder.deriv]
  field_simp
  ring

/-- The inlet concentration is recovered from the corrected count as n0 = nth/(1 − k·th·nth/2). -/
theorem inlet_concentration_from_corrected_count (k n0 th nth : ℝ) (hk : 0 < k) (hn0 : 0 < n0) (hth : 0 < th)
    (hne : 1 - k * th * nth / 2 ≠ 0) (enth : nth = n0 / (1 + k * n0 * th / 2)) :
    nth / (1 - k * th * nth / 2) = n0 := by
  subst enth
  field_simp
  ring

/-- At fixed kernel and exposure time, the logarithmic slope of the inferred inlet concentration nth/(1 − k·th·nth/2) with respect to the corrected count nth is 1 + k·n0·th/2, which is 1/S. -/
theorem inferred_inlet_concentration_log_slope_eq_inverse_survival (k n0 th nth : ℝ) (hk : 0 < k) (hn0 : 0 < n0) (hth : 0 < th)
    (hne : nth / (1 - k * th * nth / 2) ≠ 0) (hne1 : 1 - k * th * nth / 2 ≠ 0)
    (enth : nth = n0 / (1 + k * n0 * th / 2)) :
    nth * deriv (fun y ↦ y / (1 - k * th * y / 2)) nth / (nth / (1 - k * th * nth / 2)) = 1 + k * n0 * th / 2 := by
  subst enth
  have hder : HasDerivAt (fun y ↦ y / (1 - k * th * y / 2)) _ (n0 / (1 + k * n0 * th / 2)) :=
    (hasDerivAt_id' _).fun_div ((((hasDerivAt_id' _).const_mul (k * th)).div_const 2).const_sub 1) (by positivity)
  rw [hder.deriv]
  field_simp
  ring

/-- With the inlet concentration written as 6·ph/(π·dd³), the cube of the outlet diameter, dd³·(1 + q), equals dd³ + 3·k·ph·th/π. -/
theorem outlet_diameter_cubed_in_terms_of_volume_fraction (k dd ph th : ℝ) (hk : 0 < k) (hdd : 0 < dd) (hph : 0 < ph) (hth : 0 < th) :
    dd ^ 3 * (1 + k * (6 * ph / (π * dd ^ 3)) * th / 2) = dd ^ 3 + 3 * k * ph * th / π := by
  field_simp
  ring

/-- At fixed solid volume fraction, kernel and exposure time, the logarithmic slope of the outlet diameter (dd³ + 3·k·ph·th/π)^(1/3) with respect to the inlet diameter dd equals the surviving fraction S. -/
theorem outlet_diameter_log_slope_in_inlet_diameter_eq_survival (k dd ph th : ℝ) (hk : 0 < k) (hdd : 0 < dd) (hph : 0 < ph) (hth : 0 < th) :
    dd * deriv (fun dd ↦ log (dd ^ 3 + 3 * k * ph * th / π) / 3) dd = 1 / (1 + k * (6 * ph / (π * dd ^ 3)) * th / 2) := by
  have hder : HasDerivAt (fun dd ↦ log (dd ^ 3 + 3 * k * ph * th / π) / 3) _ dd :=
    ((((hasDerivAt_id' _).fun_pow 3).add_const (3 * k * ph * th / π)).log (by positivity)).div_const 3
  rw [hder.deriv]
  field_simp
  ring

/-- For clean gas added at a steady flow, D = 1 + a·t, the concentration Nlin = n0/[(1 + a·t)·(1 + k·n0·ln(1 + a·t)/(2·a))] has the time derivative −a·Nlin/(1 + a·t) − k·Nlin²/2 at t > 0. -/
theorem steady_flow_concentration_satisfies_balance (t k n0 a Nlin : ℝ) (ht : 0 < t) (hk : 0 < k) (hn0 : 0 < n0) (ha : 0 < a)
    (hne : (1 + a * t) * (1 + k * n0 * log (1 + a * t) / (2 * a)) ≠ 0)
    (eNlin : Nlin = n0 / ((1 + a * t) * (1 + k * n0 * log (1 + a * t) / (2 * a)))) :
    deriv (fun t ↦ n0 / ((1 + a * t) * (1 + k * n0 * log (1 + a * t) / (2 * a)))) t = (-a) / (1 + a * t) * Nlin - k * Nlin ^ 2 / 2 := by
  subst eNlin
  have hder : HasDerivAt (fun t ↦ n0 / ((1 + a * t) * (1 + k * n0 * log (1 + a * t) / (2 * a)))) _ t :=
    (hasDerivAt_const _ n0).fun_div ((((hasDerivAt_id' _).const_mul a).const_add 1).fun_mul (((((((hasDerivAt_id' _).const_mul a).const_add 1).log (by positivity)).const_mul (k * n0)).div_const (2 * a)).const_add 1)) hne
  rw [hder.deriv]
  field_simp
  ring

end ParticleSurvivalInAnAerosolThat
